import Mathlib

/-!
# Differential mobility and diffusivity of a hopping ion

An ion of charge q > 0 hops along a line of equivalent sites with spacing a, in a uniform field E at temperature T. Successive hops are independent and neighbouring sites are empty. The variable u = qaE/(2kT) is half the energy gained per forward hop in units of kT, and g is the zero-field hop rate in each direction, taken as independent of E. The barrier top lies at the fraction th of the hop length, measured from the starting site of a forward hop. The forward and backward hop rates are fp = g·exp(2·th·u) and fm = g·exp(−2(1 − th)u). They give the drift velocity v = a(fp − fm) and the longitudinal diffusivity D = a²(fp + fm)/2. For th = 1/2 these are v = 2ag·sinh u and D = a²g·cosh u. At fixed T and a, (a/2)·dv/du equals (kT/q)·dv/dE.
-/

open Real

namespace DifferentialMobilityAndDiffusivityOfA

/-- For a barrier top midway between the sites, (a/2)·dv/du equals the diffusivity a²g·cosh u. -/
theorem differential_einstein_relation_for_midway_barrier (a g u : ℝ) (ha : 0 < a) (hg : 0 < g) (hu : 0 < u) :
    a / 2 * deriv (fun u ↦ 2 * a * g * sinh u) u = a ^ 2 * g * cosh u := by
  have hder : HasDerivAt (fun u ↦ 2 * a * g * sinh u) _ u :=
    (hasDerivAt_id' _).sinh.const_mul (2 * a * g)
  rw [hder.deriv]
  ring

/-- For a barrier top at the fraction th of the hop length, (a/2)·dv/du equals the diffusivity plus (th − 1/2)·a times the drift velocity. -/
theorem velocity_slope_eq_diffusivity_add_barrier_offset_term (a g u th fm fp : ℝ) (ha : 0 < a) (hg : 0 < g) (hu : 0 < u) (hth : 0 < th)
    (efm : fm = g * exp ((-2) * (1 - th) * u)) (efp : fp = g * exp (2 * th * u)) :
    a / 2 * deriv (fun u ↦ a * (g * exp (2 * th * u) - g * exp ((-2) * (1 - th) * u))) u = a ^ 2 * (fp + fm) / 2 + (th - 1 / 2) * a * a * (fp - fm) := by
  subst efp efm
  have hder : HasDerivAt (fun u ↦ a * (g * exp (2 * th * u) - g * exp ((-2) * (1 - th) * u))) _ u :=
    ((((hasDerivAt_id' _).const_mul (2 * th)).exp.const_mul g).fun_sub (((hasDerivAt_id' _).const_mul ((-2) * (1 - th))).exp.const_mul g)).const_mul a
  rw [hder.deriv]
  ring

end DifferentialMobilityAndDiffusivityOfA
